import Mathlib

/-!
# Gaps between point islands with a finite attachment length

Point islands cut a line into gaps of length y; x is the position within a gap. Atoms land at the rate Fl per unit length, diffuse with coefficient Dd, and neither desorb nor pass an island. An island absorbs the current v·n, where n is the adatom density at its edge and v an attachment velocity. The attachment length is ell = Dd/v, zero for perfect sinks. For slow nucleation the steady density is n(x) = Fl/(2·Dd)·[x(y − x) + ell·y].

Stable nuclei of i + 1 uncorrelated atoms form at a rate proportional to n^(i+1) and split the gap. For i = 1 and perfect sinks, the splitting rate is proportional to y⁵, and a recurrence links the moments of orders s and s + 5 of the self-similar gap distribution. This recurrence contains the factor 120/((s + 3)(s + 4)(s + 5)) − 1.
-/

open Real

namespace GapsBetweenPointIslandsWithA

/-- At the island at x = 0, the adatom density profile satisfies the attachment condition n(0) = ell·n′(0). -/
theorem density_profile_left_boundary_condition (y ell Fl Dd : ℝ) (hy : 0 < y) (hell : 0 < ell) (hFl : 0 < Fl) (hDd : 0 < Dd) :
    Fl / (2 * Dd) * (0 * (y - 0) + ell * y) = ell * deriv (fun x ↦ Fl / (2 * Dd) * (x * (y - x) + ell * y)) 0 := by
  have hder : HasDerivAt (fun x ↦ Fl / (2 * Dd) * (x * (y - x) + ell * y)) _ 0 :=
    (((hasDerivAt_id' _).fun_mul ((hasDerivAt_id' _).const_sub y)).add_const (ell * y)).const_mul (Fl / (2 * Dd))
  rw [hder.deriv]
  ring

/-- At the island at x = y, the adatom density profile satisfies the attachment condition n(y) = −ell·n′(y). -/
theorem density_profile_right_boundary_condition (y ell Fl Dd : ℝ) (hy : 0 < y) (hell : 0 < ell) (hFl : 0 < Fl) (hDd : 0 < Dd) :
    Fl / (2 * Dd) * (y * (y - y) + ell * y) = (-ell) * deriv (fun x ↦ Fl / (2 * Dd) * (x * (y - x) + ell * y)) y := by
  have hder : HasDerivAt (fun x ↦ Fl / (2 * Dd) * (x * (y - x) + ell * y)) _ y :=
    (((hasDerivAt_id' _).fun_mul ((hasDerivAt_id' _).const_sub y)).add_const (ell * y)).const_mul (Fl / (2 * Dd))
  rw [hder.deriv]
  ring

/-- For a gap widened by ell at each end, the fifth power of its length, (y + 2·ell)⁵, has the derivative 10y⁴ with respect to ell at ell = 0. -/
theorem deriv_widened_gap_fifth_power_at_zero (y : ℝ) (hy : 0 < y) :
    deriv (fun ell ↦ (y + 2 * ell) ^ 5) 0 = 10 * y ^ 4 := by
  have hder : HasDerivAt (fun ell ↦ (y + 2 * ell) ^ 5) _ 0 :=
    (((hasDerivAt_id' _).const_mul 2).const_add y).fun_pow 5
  rw [hder.deriv]
  ring

/-- The bracket x(y − x) + ell·y of the adatom density profile equals y(x + ell) − x². -/
theorem density_bracket_eq_linear_in_gap_sub_sq (x y ell : ℝ) (hx : 0 < x) (hy : 0 < y) (hell : 0 < ell) :
    x * (y - x) + ell * y = y * (x + ell) - x ^ 2 := by
  ring

/-- For a moment order s > 0, the cubic (s + 3)(s + 4)(s + 5) − 120 from the moment recurrence factors as (s − 1)(s² + 13s + 60). -/
theorem moment_recurrence_cubic_factorization (s : ℝ) (hs : 0 < s) :
    (s + 3) * (s + 4) * (s + 5) - 120 = (s - 1) * (s ^ 2 + 13 * s + 60) := by
  ring

end GapsBetweenPointIslandsWithA
